import Mathlib

/-!
# Two-centre interaction parameters of H₂ from molecular-orbital integrals

H₂ is described in a minimal basis with real, normalised bonding and antibonding orbitals φg and φu, and site orbitals φ₁ = (φg + φu)/√2 and φ₂ = (φg − φu)/√2. For a spin-independent interaction w(r) = w(−r), let (ij|kl) = ∬ φi(r)φj(r) w(r−r′) φk(r′)φl(r′) d³r d³r′.

The site parameters are the on-site interaction U = (11|11), the intersite interaction V = (11|22), the exchange integral J = (12|21) and the hybrid integral X = (11|12), with M = (U + V)/2. The molecular-orbital integrals are fA = (gg|gg), fB = (uu|uu), fC = (gg|uu) and fK = (gu|gu).

The theorems treat these as real numbers and take as premises the relations from the change of orbitals: fA = M + 2X + J, fB = M − 2X + J, fC = M − J and fK = (U − V)/2.
-/

open Real

namespace TwoCentreInteractionParametersOfH

/-- The margin MJ − X² in the Cauchy–Schwarz bound X² ≤ MJ equals (fA·fB − fC²)/4 in terms of the molecular-orbital integrals. -/
theorem cauchy_schwarz_margin_in_molecular_orbital_integrals (U V X J M fA fB fC : ℝ) (eM : M = (U + V) / 2) (efA : fA = M + 2 * X + J)
    (efB : fB = M - 2 * X + J) (efC : fC = M - J) :
    M * J - X ^ 2 = (fA * fB - fC ^ 2) / 4 := by
  subst efC efB efA eM
  ring

/-- The intersite interaction minus the site exchange integral, V − J, equals the difference fC − fK of the molecular-orbital integrals (gg|uu) and (gu|gu). -/
theorem intersite_minus_exchange_in_molecular_orbital_integrals (U V J M fC fK : ℝ) (eM : M = (U + V) / 2) (efC : fC = M - J) (efK : fK = (U - V) / 2) :
    V - J = fC - fK := by
  subst efK efC eM
  ring

end TwoCentreInteractionParametersOfH
